import Mathlib

/-!
# Final temperature of a pulse-heated metallic film

A metallic magnetic film absorbs a light pulse, and its electrons and lattice then reach a common final temperature. Both subsystems have uniform temperatures, no heat leaves the film, and no energy is stored in magnetic order or strain. Per unit volume, the electronic heat capacity is g times the electron temperature, with constant g, and the lattice heat capacity is the constant c. The temperature of both subsystems before the pulse is a, the common final temperature is b, and x is any other positive temperature. The absorbed energy per unit volume is w. In terms of w, the final temperature is √((a + c/g)² + 2w/g) − c/g.
-/

open Real

namespace FinalTemperatureOfAPulseHeated

/-- The energy density that heats electrons and lattice from a to x, minus the energy density that heats them from a to b, equals (g/2)(x − b)(x + b + 2c/g). -/
theorem heating_energy_difference_factorization (x g c a b : ℝ) (hx : 0 < x) (hg : 0 < g) (hc : 0 < c) (ha : 0 < a) (hb : 0 < b) :
    g * (x ^ 2 - a ^ 2) / 2 + c * (x - a) - (g * (b ^ 2 - a ^ 2) / 2 + c * (b - a)) = g / 2 * (x - b) * (x + b + 2 * c / g) := by
  field_simp
  ring

/-- The derivative of the common final temperature with respect to the absorbed energy density w is the reciprocal of the total heat capacity per unit volume at the final temperature. -/
theorem deriv_final_temperature_wrt_absorbed_energy (g c a w : ℝ) (hg : 0 < g) (hc : 0 < c) (ha : 0 < a) (hw : 0 < w)
    (hne : c + g * (√((a + c / g) ^ 2 + 2 * w / g) - c / g) ≠ 0) :
    deriv (fun w ↦ √((a + c / g) ^ 2 + 2 * w / g) - c / g) w = 1 / (c + g * (√((a + c / g) ^ 2 + 2 * w / g) - c / g)) := by
  have hder : HasDerivAt (fun w ↦ √((a + c / g) ^ 2 + 2 * w / g) - c / g) _ w :=
    (((((hasDerivAt_id' _).const_mul 2).div_const g).const_add ((a + c / g) ^ 2)).sqrt (by positivity)).sub_const (c / g)
  rw [hder.deriv]
  field_simp
  ring

end FinalTemperatureOfAPulseHeated
